import Mathlib

/-!
# Cycle time, its relative variance and the current of a two-trap chain

Electrons cross an oxide of thickness L one at a time, in three irreversible steps: cathode → trap 1 → trap 2 → anode. The waits are independent and exponential, with rates G1, G2, G3. The cycle time has Laplace transform G1·G2·G3/((G1+z)(G2+z)(G3+z)) in the variable z, mean τ, and relative variance f = (Σ1/Gᵢ²)/(Σ1/Gᵢ)². The current is I = q/τ, with q the elementary charge.

With τ₀ = 1/G1+1/G3, x = 1/(G2·τ₀) is the middle step's mean wait in units of τ₀, and fr = (1/G1²+1/G3²)/τ₀² is the relative variance of the two outer waits' sum.

For tunnelling rates ν·exp(−dᵢ/λ), with common prefactor ν, decay length λ and hop lengths dᵢ = L/3−δ, L/3+2δ, L/3−δ, put a = δ/L and u = δ/λ. At fixed a, the current's thickness slope is −λ·d(ln I)/dL = 1/3 + 2a(exp(3u)−1)/(exp(3u)+2).
-/

open Real

namespace CycleTimeItsRelativeVarianceAnd

/-- Minus the derivative at z = 0 of the logarithm of the cycle time's Laplace transform equals 1/G1 + 1/G2 + 1/G3, the mean cycle time. -/
theorem mean_cycle_time_from_laplace_transform (G1 G2 G3 : ℝ) (hG1 : 0 < G1) (hG2 : 0 < G2) (hG3 : 0 < G3)
    (hne : (G1 + 0) * (G2 + 0) * (G3 + 0) ≠ 0) :
    -deriv (fun z ↦ log (G1 * G2 * G3 / ((G1 + z) * (G2 + z) * (G3 + z)))) 0 = 1 / G1 + 1 / G2 + 1 / G3 := by
  have hder : HasDerivAt (fun z ↦ log (G1 * G2 * G3 / ((G1 + z) * (G2 + z) * (G3 + z)))) _ 0 :=
    ((hasDerivAt_const _ (G1 * G2 * G3)).fun_div ((((hasDerivAt_id' _).const_add G1).fun_mul ((hasDerivAt_id' _).const_add G2)).fun_mul ((hasDerivAt_id' _).const_add G3)) (by positivity)).log (by positivity)
  rw [hder.deriv]
  field_simp
  ring

/-- With the middle rate written as G2 = 1/(x·τ₀), the relative variance f of the cycle time equals (x² + fr)/(1 + x)², where fr = (1/G1² + 1/G3²)/τ₀². -/
theorem relative_variance_in_terms_of_middle_wait (G1 G3 x : ℝ) (hG1 : 0 < G1) (hG3 : 0 < G3) (hx : 0 < x) :
    (1 / G1 ^ 2 + 1 / (1 / (x * (1 / G1 + 1 / G3))) ^ 2 + 1 / G3 ^ 2) / (1 / G1 + 1 / (1 / (x * (1 / G1 + 1 / G3))) + 1 / G3) ^ 2 = (x ^ 2 + (1 / G1 ^ 2 + 1 / G3 ^ 2) / (1 / G1 + 1 / G3) ^ 2) / (1 + x) ^ 2 := by
  field_simp
  ring

/-- For positive x and fr, the derivative of f = (x² + fr)/(1 + x)² with respect to x is 2(x − fr)/(1 + x)³. -/
theorem relative_variance_derivative (x fr : ℝ) (hx : 0 < x) (hfr : 0 < fr) :
    deriv (fun x ↦ (x ^ 2 + fr) / (1 + x) ^ 2) x = 2 * (x - fr) / (1 + x) ^ 3 := by
  have hder : HasDerivAt (fun x ↦ (x ^ 2 + fr) / (1 + x) ^ 2) _ x :=
    (((hasDerivAt_id' _).fun_pow 2).add_const fr).fun_div (((hasDerivAt_id' _).const_add 1).fun_pow 2) (by positivity)
  rw [hder.deriv]
  field_simp
  ring

/-- At x = 0, where the middle step is instantaneous, the derivative of f with respect to x is −2·fr. -/
theorem relative_variance_slope_at_instantaneous_middle_step (fr : ℝ) (hfr : 0 < fr) (hne : (1 + 0) ^ 2 ≠ 0) :
    deriv (fun x ↦ (x ^ 2 + fr) / (1 + x) ^ 2) 0 = (-2) * fr := by
  have hder : HasDerivAt (fun x ↦ (x ^ 2 + fr) / (1 + x) ^ 2) _ 0 :=
    (((hasDerivAt_id' _).fun_pow 2).add_const fr).fun_div (((hasDerivAt_id' _).const_add 1).fun_pow 2) (by positivity)
  rw [hder.deriv]
  ring

/-- At x = fr, the relative variance f takes the value fr/(1 + fr). -/
theorem relative_variance_at_stationary_point (fr : ℝ) (hfr : 0 < fr) :
    (fr ^ 2 + fr) / (1 + fr) ^ 2 = fr / (1 + fr) := by
  field_simp
  ring

/-- For fixed a > 0, the term 2a(exp(3u) − 1)/(exp(3u) + 2) of the current's thickness slope has derivative 2a with respect to u at u = 0. -/
theorem thickness_slope_linear_coefficient_for_thin_oxide (a : ℝ) (ha : 0 < a) :
    deriv (fun u ↦ 2 * a * (exp (3 * u) - 1) / (exp (3 * u) + 2)) 0 = 2 * a := by
  have hder : HasDerivAt (fun u ↦ 2 * a * (exp (3 * u) - 1) / (exp (3 * u) + 2)) _ 0 :=
    ((((hasDerivAt_id' _).const_mul 3).exp.sub_const 1).const_mul (2 * a)).fun_div (((hasDerivAt_id' _).const_mul 3).exp.add_const 2) (by positivity)
  rw [hder.deriv]
  simp
  ring

end CycleTimeItsRelativeVarianceAnd
